import Mathlib

/-!
# Multipath factorisation of a transition-state rate constant

An atom reacts with a two-conformer molecule through three transition structures; β = 1/(k_BT). Reactants stay in thermal equilibrium, partition functions and fluxes add, and each reaction coordinate separates, without recrossing. The resulting rate expressions are hypotheses.

Partition functions per volume, each from its own zero-point level, are qa (atom), q1, q2 (conformers), s1, s2, s3 (transition structures). Zero-point-inclusive energies times β are vb (lowest barrier), enr (conformer 2 above 1), en2, en3 (structures 2, 3 above 1). QR and QT are Boltzmann-weighted sums over conformers and structures; w1, w2, w3 are the paths' Boltzmann weights, g1, g2, g3 their transmission coefficients, gK the weighted mean of g1, g2. Rate constants times βh are kdir (multipath), kone (lowest conformer and structure, unit transmission) and krep (g3 replaced by gK).

A parabolic barrier with imaginary wavenumber iν has transmission coefficient y/sin y, where y = βhcν/2 < π.
-/

open Real

namespace MultipathFactorisationOfATransitionState

/-- For y > 0 with sin y ≠ 0, the expression y/sin y for the transmission coefficient of a parabolic barrier has derivative (sin y − y cos y)/sin²y with respect to y. -/
theorem deriv_parabolic_transmission_coefficient (y : ℝ) (hy : 0 < y) (hne : sin y ≠ 0) (hne1 : (sin y) ^ 2 ≠ 0) :
    deriv (fun y ↦ y / sin y) y = (sin y - y * cos y) / (sin y) ^ 2 := by
  have hder : HasDerivAt (fun y ↦ y / sin y) _ y :=
    (hasDerivAt_id' _).fun_div (hasDerivAt_id' _).sin hne
  rw [hder.deriv]
  ring

/-- For y > 0, the numerator sin y − y cos y of the slope of y/sin y has derivative y sin y with respect to y. -/
theorem deriv_numerator_of_transmission_slope (y : ℝ) (hy : 0 < y) :
    deriv (fun y ↦ sin y - y * cos y) y = y * sin y := by
  have hder : HasDerivAt (fun y ↦ sin y - y * cos y) _ y :=
    (hasDerivAt_id' _).sin.fun_sub ((hasDerivAt_id' _).fun_mul (hasDerivAt_id' _).cos)
  rw [hder.deriv]
  ring

/-- For two conformers and three paths, the multipath rate constant equals the single-structure rate constant times the structural factor (QT/s1)/(QR/q1) times the Boltzmann-weighted mean of the three transmission coefficients. -/
theorem multipath_rate_factorisation (qa q1 q2 s1 s2 s3 g1 g2 g3 en2 en3 enr vb QR QT kdir kone w1 w2 w3 : ℝ) (hqa : 0 < qa)
    (hq1 : 0 < q1) (hq2 : 0 < q2) (hs1 : 0 < s1) (hs2 : 0 < s2) (hs3 : 0 < s3) (hg1 : 0 < g1)
    (hg2 : 0 < g2) (hg3 : 0 < g3) (hen2 : 0 < en2) (hen3 : 0 < en3) (henr : 0 < enr)
    (hvb : 0 < vb) (eQR : QR = q1 + q2 * exp (-enr))
    (eQT : QT = s1 + s2 * exp (-en2) + s3 * exp (-en3))
    (ekdir : kdir = (g1 * s1 * exp (-vb) + g2 * s2 * exp ((-vb) - en2) + g3 * s3 * exp ((-vb) - en3)) / (qa * QR))
    (ekone : kone = s1 * exp (-vb) / (qa * q1)) (ew1 : w1 = s1 / QT)
    (ew2 : w2 = s2 * exp (-en2) / QT) (ew3 : w3 = s3 * exp (-en3) / QT) :
    kdir = QT / s1 / (QR / q1) * (w1 * g1 + w2 * g2 + w3 * g3) * kone := by
  subst ew3 ew2 ew1 ekone ekdir eQT eQR
  simp only [Real.exp_add, Real.exp_sub, Real.exp_neg]
  field_simp

/-- When the transmission coefficient of path 3 is replaced by the weighted mean gK of the other two, the rate constant equals the single-structure rate constant times (QT/s1)/(QR/q1) times gK, where QT still includes all three transition structures. -/
theorem approximate_rate_factorisation (qa q1 q2 s1 s2 s3 g1 g2 en2 en3 enr vb QR QT w1 w2 gK kone krep : ℝ) (hqa : 0 < qa)
    (hq1 : 0 < q1) (hq2 : 0 < q2) (hs1 : 0 < s1) (hs2 : 0 < s2) (hs3 : 0 < s3) (hg1 : 0 < g1)
    (hg2 : 0 < g2) (hen2 : 0 < en2) (hen3 : 0 < en3) (henr : 0 < enr) (hvb : 0 < vb)
    (eQR : QR = q1 + q2 * exp (-enr)) (eQT : QT = s1 + s2 * exp (-en2) + s3 * exp (-en3))
    (ew1 : w1 = s1 / QT) (ew2 : w2 = s2 * exp (-en2) / QT)
    (egK : gK = (w1 * g1 + w2 * g2) / (w1 + w2)) (ekone : kone = s1 * exp (-vb) / (qa * q1))
    (ekrep : krep = (g1 * s1 * exp (-vb) + g2 * s2 * exp ((-vb) - en2) + gK * s3 * exp ((-vb) - en3)) / (qa * (q1 + q2 * exp (-enr)))) :
    krep = QT / s1 / (QR / q1) * gK * kone := by
  subst ekrep ekone egK ew2 ew1 eQT eQR
  simp only [Real.exp_add, Real.exp_sub, Real.exp_neg]
  field_simp

/-- The deviation of the multipath rate constant from the approximate one, relative to the approximate one, equals the weight w3 of path 3 times the relative deviation g3/gK − 1 of its transmission coefficient from the mean that replaces it. -/
theorem relative_error_eq_weight_mul_deviation (qa q1 q2 s1 s2 s3 g1 g2 g3 en2 en3 enr vb QT w1 w2 gK QR kdir krep w3 : ℝ)
    (hqa : 0 < qa) (hq1 : 0 < q1) (hq2 : 0 < q2) (hs1 : 0 < s1) (hs2 : 0 < s2) (hs3 : 0 < s3)
    (hg1 : 0 < g1) (hg2 : 0 < g2) (hg3 : 0 < g3) (hen2 : 0 < en2) (hen3 : 0 < en3)
    (henr : 0 < enr) (hvb : 0 < vb) (eQT : QT = s1 + s2 * exp (-en2) + s3 * exp (-en3))
    (ew1 : w1 = s1 / QT) (ew2 : w2 = s2 * exp (-en2) / QT)
    (egK : gK = (w1 * g1 + w2 * g2) / (w1 + w2)) (eQR : QR = q1 + q2 * exp (-enr))
    (ekdir : kdir = (g1 * s1 * exp (-vb) + g2 * s2 * exp ((-vb) - en2) + g3 * s3 * exp ((-vb) - en3)) / (qa * QR))
    (ekrep : krep = (g1 * s1 * exp (-vb) + g2 * s2 * exp ((-vb) - en2) + gK * s3 * exp ((-vb) - en3)) / (qa * (q1 + q2 * exp (-enr))))
    (ew3 : w3 = s3 * exp (-en3) / QT) :
    kdir / krep - 1 = w3 * (g3 / gK - 1) := by
  subst ew3 ekrep ekdir eQR egK ew2 ew1 eQT
  simp only [Real.exp_add, Real.exp_sub, Real.exp_neg]
  field_simp
  ring

/-- Dropping the contribution of path 3 altogether gives 1 − w3 times the approximate rate constant in which that path is kept with transmission coefficient gK. -/
theorem rate_without_third_path_eq_one_sub_weight_mul_approximate_rate (qa q1 q2 s1 s2 s3 g1 g2 en2 en3 enr vb QT w1 w2 gK krep w3 : ℝ) (hqa : 0 < qa)
    (hq1 : 0 < q1) (hq2 : 0 < q2) (hs1 : 0 < s1) (hs2 : 0 < s2) (hs3 : 0 < s3) (hg1 : 0 < g1)
    (hg2 : 0 < g2) (hen2 : 0 < en2) (hen3 : 0 < en3) (henr : 0 < enr) (hvb : 0 < vb)
    (eQT : QT = s1 + s2 * exp (-en2) + s3 * exp (-en3)) (ew1 : w1 = s1 / QT)
    (ew2 : w2 = s2 * exp (-en2) / QT) (egK : gK = (w1 * g1 + w2 * g2) / (w1 + w2))
    (ekrep : krep = (g1 * s1 * exp (-vb) + g2 * s2 * exp ((-vb) - en2) + gK * s3 * exp ((-vb) - en3)) / (qa * (q1 + q2 * exp (-enr))))
    (ew3 : w3 = s3 * exp (-en3) / QT) :
    (g1 * s1 * exp (-vb) + g2 * s2 * exp ((-vb) - en2) + 0 * s3 * exp ((-vb) - en3)) / (qa * (q1 + q2 * exp (-enr))) = (1 - w3) * krep := by
  subst ew3 ekrep egK ew2 ew1 eQT
  simp only [Real.exp_add, Real.exp_sub, Real.exp_neg]
  field_simp
  ring

end MultipathFactorisationOfATransitionState
